import Mathlib

/-!
# Normal-incidence transmission of elastic waves between two crystals

An elastic plane wave of one polarisation travels in medium 1 and meets medium 2 at normal incidence. Both media are homogeneous, lossless, linear elastic half-spaces of cubic crystal with a cube axis along the interface normal. They are perfectly bonded, so displacement and traction are continuous at the interface.

For media 1 and 2, p1 and p2 are the mass densities, K1 and K2 the stiffnesses (C₁₁ for longitudinal, C₄₄ for transverse waves), and y1 and y2 the acoustic impedances √(K1·p1) and √(K2·p2). The displacement reflection coefficient, reflected over incident amplitude with its sign, is rr = (y1 − y2)/(y1 + y2).

In the ratio form, y is the density ratio p1/p2, b the stiffness ratio K1/K2, and qs = √(y·b) the impedance ratio y1/y2. The transmitted energy fraction is then 4·qs/(1 + qs)².
-/

open Real

namespace NormalIncidenceTransmissionOfElasticWaves

/-- One minus the square of the displacement reflection coefficient equals four times the product of the two acoustic impedances divided by the square of their sum. -/
theorem one_sub_reflection_sq_eq_impedance_fraction (p1 p2 K1 K2 y1 y2 rr : ℝ) (hp1 : 0 < p1) (hp2 : 0 < p2) (hK1 : 0 < K1) (hK2 : 0 < K2)
    (ey1 : y1 = √(K1 * p1)) (ey2 : y2 = √(K2 * p2)) (err : rr = (y1 - y2) / (y1 + y2)) :
    1 - rr ^ 2 = 4 * y1 * y2 / (y1 + y2) ^ 2 := by
  subst err ey2 ey1
  field_simp
  ring

/-- At fixed stiffness ratio, the derivative of the logarithm of the transmitted energy fraction with respect to the logarithm of the density ratio equals (1 − qs)/(2(1 + qs)), where qs is the impedance ratio. -/
theorem log_log_deriv_transmission_density_ratio (y b qs : ℝ) (hy : 0 < y) (hb : 0 < b) (eqs : qs = √(y * b)) :
    y * deriv (fun y ↦ log (4 * √(y * b) / (1 + √(y * b)) ^ 2)) y = (1 - qs) / (2 * (1 + qs)) := by
  subst eqs
  have hder : HasDerivAt (fun y ↦ log (4 * √(y * b) / (1 + √(y * b)) ^ 2)) _ y :=
    (((((hasDerivAt_id' _).mul_const b).sqrt (by positivity)).const_mul 4).fun_div (((((hasDerivAt_id' _).mul_const b).sqrt (by positivity)).const_add 1).fun_pow 2) (by positivity)).log (by positivity)
  rw [hder.deriv]
  field_simp
  rw [Real.sq_sqrt (by positivity)]
  ring

end NormalIncidenceTransmissionOfElasticWaves
